import Mathlib

/-!
# Capacitor relaxation and output resistance of a two-phase switched-capacitor converter

A switched-capacitor converter with conversion ratio 1/n (n = 1 or 2) has one linear flying capacitor of capacitance Cc. Its switching period T consists of two phases of duration T/2, each with total loop resistance Rr. The input and output voltages Vin and Vout are constant, switching is instantaneous, and stray capacitance and drive energy are neglected.

In phase 1 the capacitor voltage v obeys Rr·Cc·dv/dt = U1 − v, where U1 = Vin − (n − 1)·Vout and t is the time since the phase began. The voltage is vs at the start of the phase and vt at time t.

The output resistance Rout is defined by Vout = Vin/n − Rout·I, with I the mean load current. Its periodic-state value, taken as given here, is Rout = T/(n²·Cc·tanh x), where x = T/(4·Rr·Cc). All variables in the theorems are positive.
-/

open Real

namespace CapacitorRelaxationAndOutputResistanceOf

/-- The capacitor voltage vt = U1 + (vs − U1)·exp(−t/(Rr·Cc)) satisfies the phase 1 circuit equation: Rr·Cc times its derivative with respect to t equals U1 − vt. -/
theorem exponential_relaxation_solves_phase_one_equation (t Rr Cc U1 vs vt : ℝ) (ht : 0 < t) (hRr : 0 < Rr) (hCc : 0 < Cc) (hU1 : 0 < U1)
    (hvs : 0 < vs) (evt : vt = U1 + (vs - U1) * exp ((-t) / (Rr * Cc))) :
    Rr * Cc * deriv (fun t ↦ U1 + (vs - U1) * exp ((-t) / (Rr * Cc))) t = U1 - vt := by
  subst evt
  have hder : HasDerivAt (fun t ↦ U1 + (vs - U1) * exp ((-t) / (Rr * Cc))) _ t :=
    (((hasDerivAt_id' _).fun_neg.div_const (Rr * Cc)).exp.const_mul (vs - U1)).const_add U1
  rw [hder.deriv]
  field_simp
  ring

/-- At the end of phase 1, t = T/2, the exponentially relaxing capacitor voltage differs from U1 by the initial difference vs − U1 multiplied by exp(−2x), where x = T/(4·Rr·Cc). -/
theorem phase_one_scales_voltage_deviation_by_exp_neg_two_x (T Rr Cc U1 vs : ℝ) (hT : 0 < T) (hRr : 0 < Rr) (hCc : 0 < Cc) (hU1 : 0 < U1)
    (hvs : 0 < vs) :
    U1 + (vs - U1) * exp ((-(T / 2)) / (Rr * Cc)) - U1 = (vs - U1) * exp ((-2) * T / (4 * Rr * Cc)) := by
  ring

/-- The output resistance expression T/(n²·Cc·tanh x), with x = T/(4·Rr·Cc), equals the fast-switching resistance 4·Rr/n² multiplied by x/tanh x. -/
theorem output_resistance_eq_fast_switching_resistance_mul_x_coth_x (T Rr Cc n : ℝ) (hT : 0 < T) (hRr : 0 < Rr) (hCc : 0 < Cc) (hn : 0 < n) :
    T / (n ^ 2 * Cc * tanh (T / (4 * Rr * Cc))) = 4 * Rr / n ^ 2 * (T / (4 * Rr * Cc)) / tanh (T / (4 * Rr * Cc)) := by
  field_simp

end CapacitorRelaxationAndOutputResistanceOf
